import Mathlib

/-!
# Escape over a fluctuating linear barrier by drift alone

An overdamped particle on an interval of length L feels a force ±F whose sign flips at rate γ in either direction. Its mobility is D/(k_BΘ), with diffusion coefficient D and temperature Θ. Lengths are in units of L and times in units of L²/D: x is the position, f = FL/(k_BΘ) the drift speed and g = γL²/D the flipping rate, with f, g > 0.

Diffusion is dropped here. The particle moves at velocity ±f, rests at the wall x = 0 while the force points towards it, and exits at x = 1. It starts at the wall with both signs equally probable.

Bp and Bm are the expressions for the mean exit times from x with the force initially towards and away from the exit, respectively:

Bp = 2/f + g/f² − 2x/f − gx²/f²,
Bm = Bp + 1/g + 2x/f.

Primes denote derivatives with respect to x.
-/

open Real

namespace EscapeOverAFluctuatingLinearBarrier

/-- For x > 0, the expressions Bp and Bm satisfy the drift-only backward equation for a force initially towards the exit: f·Bp′ − g(Bp − Bm) = −1. -/
theorem drift_exit_times_satisfy_backward_equation_towards_exit (x f g Bp Bm : ℝ) (hx : 0 < x) (hf : 0 < f) (hg : 0 < g)
    (eBp : Bp = 2 / f + g / f ^ 2 - 2 * x / f - g * x ^ 2 / f ^ 2)
    (eBm : Bm = Bp + 1 / g + 2 * x / f) :
    f * deriv (fun x ↦ 2 / f + g / f ^ 2 - 2 * x / f - g * x ^ 2 / f ^ 2) x - g * (Bp - Bm) = -1 := by
  subst eBm eBp
  have hder : HasDerivAt (fun x ↦ 2 / f + g / f ^ 2 - 2 * x / f - g * x ^ 2 / f ^ 2) _ x :=
    ((((hasDerivAt_id' _).const_mul 2).div_const f).const_sub (2 / f + g / f ^ 2)).fun_sub ((((hasDerivAt_id' _).fun_pow 2).const_mul g).div_const (f ^ 2))
  rw [hder.deriv]
  field_simp
  ring

/-- For x > 0, the expressions Bp and Bm satisfy the drift-only backward equation for a force initially away from the exit: −f·Bm′ + g(Bp − Bm) = −1. -/
theorem drift_exit_times_satisfy_backward_equation_away_from_exit (x f g Bp Bm : ℝ) (hx : 0 < x) (hf : 0 < f) (hg : 0 < g)
    (eBp : Bp = 2 / f + g / f ^ 2 - 2 * x / f - g * x ^ 2 / f ^ 2)
    (eBm : Bm = Bp + 1 / g + 2 * x / f) :
    (-f) * deriv (fun x ↦ 2 / f + g / f ^ 2 - 2 * x / f - g * x ^ 2 / f ^ 2 + 1 / g + 2 * x / f) x + g * (Bp - Bm) = -1 := by
  subst eBm eBp
  have hder : HasDerivAt (fun x ↦ 2 / f + g / f ^ 2 - 2 * x / f - g * x ^ 2 / f ^ 2 + 1 / g + 2 * x / f) _ x :=
    ((((((hasDerivAt_id' _).const_mul 2).div_const f).const_sub (2 / f + g / f ^ 2)).fun_sub ((((hasDerivAt_id' _).fun_pow 2).const_mul g).div_const (f ^ 2))).add_const (1 / g)).fun_add (((hasDerivAt_id' _).const_mul 2).div_const f)
  rw [hder.deriv]
  field_simp
  ring

/-- The average of the two exit-time expressions Bp and Bm at the wall x = 0 equals 2/f + g/f² + 1/(2g). -/
theorem average_of_drift_exit_times_at_wall (f g : ℝ) (hf : 0 < f) (hg : 0 < g) :
    (2 / f + g / f ^ 2 - 2 * 0 / f - g * 0 ^ 2 / f ^ 2 + (2 / f + g / f ^ 2 - 2 * 0 / f - g * 0 ^ 2 / f ^ 2 + 1 / g + 2 * 0 / f)) / 2 = 2 / f + g / f ^ 2 + 1 / (2 * g) := by
  ring

end EscapeOverAFluctuatingLinearBarrier
